import Mathlib

/-!
# Silica etching with surface sites alternating between SiOH and SiF

Each reactive site of a silica surface is either SiOH or SiF. An SiOH site is irreversibly fluorinated with frequency f1. An SiF site loses its silicon with frequency f2, which leaves a new SiOH site. Sites react independently, and f1 and f2 are constant at fixed bath composition and temperature. The fraction of sites that are SiF is c0 at time 0 and cov at time t. In the steady state, r = f1·f2/(f1 + f2) is the mean number of removals per site and unit time, and the etch velocity is proportional to it.

For the dependence on temperature T, b = 1/(k_B·T), and the frequencies of fluorination and removal are g1 = A1·exp(−Ea·b) and g2 = A2·exp(−Eb·b), with constant prefactors A1, A2 and activation energies Ea, Eb. The apparent activation energy slope is minus the derivative of ln(g1·g2/(g1 + g2)) with respect to b.
-/

open Real

namespace SilicaEtchingWithSurfaceSitesAlternating

/-- The exponential expression for the SiF fraction cov satisfies the site balance: its time derivative is the fluorination rate f1·(1 − cov) minus the removal rate f2·cov. -/
theorem coverage_satisfies_site_balance (f1 f2 t c0 cov : ℝ) (hf1 : 0 < f1) (hf2 : 0 < f2) (ht : 0 < t) (hc0 : 0 < c0)
    (ecov : cov = f1 / (f1 + f2) + (c0 - f1 / (f1 + f2)) * exp ((-(f1 + f2)) * t)) :
    deriv (fun t ↦ f1 / (f1 + f2) + (c0 - f1 / (f1 + f2)) * exp ((-(f1 + f2)) * t)) t = f1 * (1 - cov) - f2 * cov := by
  subst ecov
  have hder : HasDerivAt (fun t ↦ f1 / (f1 + f2) + (c0 - f1 / (f1 + f2)) * exp ((-(f1 + f2)) * t)) _ t :=
    (((hasDerivAt_id' _).const_mul (-(f1 + f2))).exp.const_mul (c0 - f1 / (f1 + f2))).const_add (f1 / (f1 + f2))
  rw [hder.deriv]
  field_simp
  ring

/-- At time 0 the exponential expression for the SiF fraction equals the initial fraction c0. -/
theorem coverage_at_time_zero (f1 f2 c0 : ℝ) (hf1 : 0 < f1) (hf2 : 0 < f2) (hc0 : 0 < c0) :
    f1 / (f1 + f2) + (c0 - f1 / (f1 + f2)) * exp ((-(f1 + f2)) * 0) = c0 := by
  norm_num

/-- The derivative of the logarithm of the steady removal rate per site with respect to ln f1, at fixed f2, is f2/(f1 + f2). -/
theorem control_coefficient_of_fluorination (f1 f2 : ℝ) (hf1 : 0 < f1) (hf2 : 0 < f2) :
    f1 * deriv (fun f1 ↦ log (f1 * f2 / (f1 + f2))) f1 = f2 / (f1 + f2) := by
  have hder : HasDerivAt (fun f1 ↦ log (f1 * f2 / (f1 + f2))) _ f1 :=
    (((hasDerivAt_id' _).mul_const f2).fun_div ((hasDerivAt_id' _).add_const f2) (by positivity)).log (by positivity)
  rw [hder.deriv]
  field_simp
  ring

/-- The derivative of the logarithm of the steady removal rate per site with respect to ln f2, at fixed f1, is f1/(f1 + f2). -/
theorem control_coefficient_of_removal (f1 f2 : ℝ) (hf1 : 0 < f1) (hf2 : 0 < f2) :
    f2 * deriv (fun f2 ↦ log (f1 * f2 / (f1 + f2))) f2 = f1 / (f1 + f2) := by
  have hder : HasDerivAt (fun f2 ↦ log (f1 * f2 / (f1 + f2))) _ f2 :=
    (((hasDerivAt_id' _).const_mul f1).fun_div ((hasDerivAt_id' _).const_add f1) (by positivity)).log (by positivity)
  rw [hder.deriv]
  field_simp
  ring

/-- The mean number of steady-state removals per site during the time 1/(f1 + f2) differs from 1/4 by the square (f1 − f2)²/(4·(f1 + f2)²), which is subtracted from 1/4. -/
theorem one_quarter_minus_steady_removals_per_relaxation_time (f1 f2 r : ℝ) (hf1 : 0 < f1) (hf2 : 0 < f2) (er : r = f1 * f2 / (f1 + f2)) :
    1 / 4 - r / (f1 + f2) = (f1 - f2) ^ 2 / (4 * (f1 + f2) ^ 2) := by
  subst er
  field_simp
  ring

/-- The apparent activation energy of the steady removal rate is the weighted mean of Ea and Eb, with weight g2/(g1 + g2) for Ea and g1/(g1 + g2) for Eb. -/
theorem apparent_activation_energy_as_weighted_mean (A1 A2 Ea Eb b g1 g2 slope : ℝ) (hA1 : 0 < A1) (hA2 : 0 < A2) (hEa : 0 < Ea)
    (hEb : 0 < Eb) (hb : 0 < b) (eg1 : g1 = A1 * exp ((-Ea) * b))
    (eg2 : g2 = A2 * exp ((-Eb) * b))
    (eslope : slope = -deriv (fun b ↦ log (A1 * exp ((-Ea) * b) * (A2 * exp ((-Eb) * b)) / (A1 * exp ((-Ea) * b) + A2 * exp ((-Eb) * b)))) b) :
    slope = (g2 * Ea + g1 * Eb) / (g1 + g2) := by
  subst eslope eg2 eg1
  have hder : HasDerivAt (fun b ↦ log (A1 * exp ((-Ea) * b) * (A2 * exp ((-Eb) * b)) / (A1 * exp ((-Ea) * b) + A2 * exp ((-Eb) * b)))) _ b :=
    (((((hasDerivAt_id' _).const_mul (-Ea)).exp.const_mul A1).fun_mul (((hasDerivAt_id' _).const_mul (-Eb)).exp.const_mul A2)).fun_div ((((hasDerivAt_id' _).const_mul (-Ea)).exp.const_mul A1).fun_add (((hasDerivAt_id' _).const_mul (-Eb)).exp.const_mul A2)) (by positivity)).log (by positivity)
  rw [hder.deriv]
  field_simp
  ring

end SilicaEtchingWithSurfaceSitesAlternating
